import Mathlib

/-!
# Algebraic identities of the Schofield linear parametric model

Near a critical point, Schofield's model writes the reduced temperature as t = r(1−b²θ²), the field as h = a·r^Δ·θ(1−θ²) and the order parameter as m = k·r^β·θ, with radial coordinate r, angle-like coordinate θ and constants a>0, k>0, b>1.

In the theorems, th is θ and p is b². The critical exponents are be (β, order parameter), ga (γ, susceptibility) and dl (δ, critical isotherm). Dl is Δ = βδ, taken from scaling to equal β+γ. Qq is Q(θ), the Jacobian ∂(t,h)/∂(r,θ) divided by a·r^Δ.

The restricted model fixes b² at pstar, written b*², where the ratio of the zero-field susceptibility amplitudes above and below the critical temperature is stationary. The formulas for Q and b*² are taken as given. The variable s parametrizes a path β = (1−s)/2, γ = 1+ws, whose direction is set by w; s = 0 gives the classical exponents.
-/

open Real

namespace AlgebraicIdentitiesOfTheSchofieldLinear

/-- For positive exponents β and γ, the relations Δ = β + γ and δ = Δ/β give β(δ − 1) = γ. -/
theorem widom_relation_of_gap_exponent (be ga Dl dl : ℝ) (hbe : 0 < be) (hga : 0 < ga) (eDl : Dl = be + ga) (edl : dl = Dl / be) :
    be * (dl - 1) = ga := by
  subst edl eDl
  field_simp
  ring

/-- With Δ = β + γ, the Jacobian factor Q = (1 − b²θ²)(1 − 3θ²) + 2Δb²θ²(1 − θ²) multiplies out to 1 + [(2Δ − 1)b² − 3]θ² − (2Δ − 3)b²θ⁴. -/
theorem jacobian_factor_expanded (th p be ga Dl Qq : ℝ) (hth : 0 < th) (hp : 0 < p) (hbe : 0 < be) (hga : 0 < ga)
    (eDl : Dl = be + ga)
    (eQq : Qq = (1 - p * th ^ 2) * (1 - 3 * th ^ 2) + 2 * Dl * p * th ^ 2 * (1 - th ^ 2)) :
    Qq = 1 + ((2 * Dl - 1) * p - 3) * th ^ 2 - (2 * Dl - 3) * p * th ^ 4 := by
  subst eQq eDl
  ring

/-- The Jacobian factor Q equals the sum of the three terms 1 − θ², 2(b² − 1)θ² and (2Δ − 3)b²θ²(1 − θ²). -/
theorem jacobian_factor_as_three_terms (th p be ga Dl Qq : ℝ) (hth : 0 < th) (hp : 0 < p) (hbe : 0 < be) (hga : 0 < ga)
    (eDl : Dl = be + ga)
    (eQq : Qq = (1 - p * th ^ 2) * (1 - 3 * th ^ 2) + 2 * Dl * p * th ^ 2 * (1 - th ^ 2)) :
    Qq = 1 - th ^ 2 + 2 * (p - 1) * th ^ 2 + (2 * Dl - 3) * p * th ^ 2 * (1 - th ^ 2) := by
  subst eQq eDl
  ring

/-- For positive β and γ with β ≠ 1/2, the restricted value b*² = (γ − 2β)/(γ(1 − 2β)) satisfies b*² − 1 = 2β(γ − 1)/(γ(1 − 2β)). -/
theorem restricted_b_sq_sub_one (be ga pstar : ℝ) (hbe : 0 < be) (hga : 0 < ga) (hne : ga * (1 - 2 * be) ≠ 0)
    (epstar : pstar = (ga - 2 * be) / (ga * (1 - 2 * be))) :
    pstar - 1 = 2 * be * (ga - 1) / (ga * (1 - 2 * be)) := by
  subst epstar
  grind

/-- For positive β and γ with β ≠ 1/2, the restricted value b*² satisfies 1 − b*²(1 − 2β) = 2β/γ. -/
theorem restricted_bracket_eq_two_beta_div_gamma (be ga pstar : ℝ) (hbe : 0 < be) (hga : 0 < ga) (hne : ga * (1 - 2 * be) ≠ 0)
    (epstar : pstar = (ga - 2 * be) / (ga * (1 - 2 * be))) :
    1 - pstar * (1 - 2 * be) = 2 * be / ga := by
  subst epstar
  grind

/-- Along the path β = (1 − s)/2, γ = 1 + ws, with w > 0 and s > 0, the restricted value b*² = (γ − 2β)/(γ(1 − 2β)) satisfies b*² − 1 = w(1 − s)/(1 + ws). -/
theorem restricted_b_sq_sub_one_along_path_to_classical_exponents (w s : ℝ) (hw : 0 < w) (hs : 0 < s) (hne : (1 + w * s) * (1 - 2 * ((1 - s) / 2)) ≠ 0) :
    (1 + w * s - 2 * ((1 - s) / 2)) / ((1 + w * s) * (1 - 2 * ((1 - s) / 2))) - 1 = w * (1 - s) / (1 + w * s) := by
  grind

end AlgebraicIdentitiesOfTheSchofieldLinear
